import Mathlib

/-!
# The temperature step that halves DRAM retention time

A DRAM storage node discharges at absolute temperature Ts through a leakage current with an Arrhenius factor of constant activation energy Es; ks is Boltzmann's constant, and all three are positive. The retention time is then Λ·exp(Es/(ks·Ts)), with Λ assumed independent of temperature, so its logarithm has the same derivative with respect to Ts as Es/(ks·Ts). Here log is the natural logarithm.

The local halving step, the temperature rise per halving of the retention time, is defined as −log 2 divided by that derivative; loc denotes ks·Ts²·log 2/Es. The finite halving step fin = ks·Ts²·log 2/(Es − ks·Ts·log 2) is the rise from Ts that halves the retention time when Es > ks·Ts·log 2; this formula is taken as given. The dimensionless ratio xs is ks·Ts·log 2/Es.
-/

open Real

namespace TheTemperatureStepThatHalvesDram

/-- Dividing −log 2 by the temperature derivative of the Arrhenius exponent Es/(ks·Ts), assumed nonzero, gives the local halving step loc = ks·Ts²·log 2/Es. -/
theorem local_halving_step_of_arrhenius_exponent (ks Ts Es loc : ℝ) (hks : 0 < ks) (hTs : 0 < Ts) (hEs : 0 < Es)
    (hne : deriv (fun Ts ↦ Es / (ks * Ts)) Ts ≠ 0) (eloc : loc = ks * Ts ^ 2 * log 2 / Es) :
    (-log 2) / deriv (fun Ts ↦ Es / (ks * Ts)) Ts = loc := by
  subst eloc
  have hder : HasDerivAt (fun Ts ↦ Es / (ks * Ts)) _ Ts :=
    (hasDerivAt_const _ Es).fun_div ((hasDerivAt_id' _).const_mul ks) (by positivity)
  rw [hder.deriv]
  grind

/-- The finite halving step minus the local one, as a fraction of the finite step, equals xs = ks·Ts·log 2/Es. The finite step and its denominator Es − ks·Ts·log 2 are assumed nonzero. -/
theorem relative_difference_of_finite_and_local_steps (ks Ts Es fin loc xs : ℝ) (hks : 0 < ks) (hTs : 0 < Ts) (hEs : 0 < Es)
    (hne : Es - ks * Ts * log 2 ≠ 0) (hne1 : fin ≠ 0)
    (efin : fin = ks * Ts ^ 2 * log 2 / (Es - ks * Ts * log 2))
    (eloc : loc = ks * Ts ^ 2 * log 2 / Es) (exs : xs = ks * Ts * log 2 / Es) :
    (fin - loc) / fin = xs := by
  subst exs eloc efin
  field_simp
  ring

end TheTemperatureStepThatHalvesDram
